import Mathlib

/-!
# Boundary conditions of the steady precursor concentration profile

A polymer film of thickness L lies on an impermeable substrate, and its free surface is exposed to a precursor vapour that holds the concentration of dissolved precursor there constant. The dissolved precursor diffuses into the film with constant diffusivity D and is trapped irreversibly at unsaturated sites, with first-order rate constant k. The depth x runs from the free surface (x = 0) to the substrate (x = L). The steady concentration of dissolved precursor, divided by its value at the free surface, is the relative concentration cosh(L·√(k/D)·(1 − x/L)) / cosh(L·√(k/D)), where L·√(k/D) is the Thiele modulus.
-/

open Real

namespace BoundaryConditionsOfTheSteadyPrecursor

/-- At the free surface, the relative concentration given by the steady profile is 1. -/
theorem relative_concentration_at_surface_eq_one (L D k : ℝ) (hL : 0 < L) (hD : 0 < D) (hk : 0 < k) :
    cosh (L * √(k / D) * (1 - 0 / L)) / cosh (L * √(k / D)) = 1 := by
  field_simp
  ring

/-- The derivative of the steady relative concentration with respect to depth is zero at the substrate. -/
theorem deriv_relative_concentration_at_substrate_eq_zero (L D k : ℝ) (hL : 0 < L) (hD : 0 < D) (hk : 0 < k) :
    deriv (fun x ↦ cosh (L * √(k / D) * (1 - x / L)) / cosh (L * √(k / D))) L = 0 := by
  have hder : HasDerivAt (fun x ↦ cosh (L * √(k / D) * (1 - x / L)) / cosh (L * √(k / D))) _ L :=
    ((((hasDerivAt_id' _).div_const L).const_sub 1).const_mul (L * √(k / D))).cosh.div_const (cosh (L * √(k / D)))
  rw [hder.deriv]
  simp only [Real.sinh_eq, Real.cosh_eq, Real.tanh_eq_sinh_div_cosh]
  field_simp
  ring

end BoundaryConditionsOfTheSteadyPrecursor
